import Mathlib

/-!
# Thermal stresses in a cylindrical crystal neck

A cylindrical crystal neck of radius Rs is elastically isotropic, with a traction-free side and distant free ends. Its temperature is, up to a constant, ax·z²/2 − q·r²/4, where r is the distance from the axis and z the axial coordinate. Thus ax is the second derivative of temperature with respect to z, and q is −4 times the coefficient of r². Ey is Young's modulus, al the linear expansion coefficient and nus Poisson's ratio. The radial stress srr and the hoop stress stt at r are given by formulas containing the abbreviation P = (1 + nus)·q − 2·nus·ax. The axial stress is taken as Ey·al·(2·ax − (1 + nus)·q)·(Rs² − 2r²)/(8(1 − nus²)). Tension is positive.
-/

open Real

namespace ThermalStressesInACylindricalCrystal

/-- The given radial and hoop stresses satisfy the radial equilibrium equation: the derivative of the radial stress with respect to r, plus the difference of radial and hoop stress divided by r, is zero. -/
theorem radial_equilibrium_of_thermal_stresses (r Rs ax q Ey al nus P srr stt : ℝ) (hr : 0 < r) (hRs : 0 < Rs) (hax : 0 < ax)
    (hq : 0 < q) (hEy : 0 < Ey) (hal : 0 < al) (hnus : 0 < nus)
    (hne : 16 * (1 - nus ^ 2) ≠ 0) (eP : P = (1 + nus) * q - 2 * nus * ax)
    (esrr : srr = (-Ey) * al * P * (Rs ^ 2 - r ^ 2) / (16 * (1 - nus ^ 2)))
    (estt : stt = (-Ey) * al * P * (Rs ^ 2 - 3 * r ^ 2) / (16 * (1 - nus ^ 2))) :
    deriv (fun r ↦ (-Ey) * al * ((1 + nus) * q - 2 * nus * ax) * (Rs ^ 2 - r ^ 2) / (16 * (1 - nus ^ 2))) r + (srr - stt) / r = 0 := by
  subst estt esrr eP
  have hder : HasDerivAt (fun r ↦ (-Ey) * al * ((1 + nus) * q - 2 * nus * ax) * (Rs ^ 2 - r ^ 2) / (16 * (1 - nus ^ 2))) _ r :=
    ((((hasDerivAt_id' _).fun_pow 2).const_sub (Rs ^ 2)).const_mul ((-Ey) * al * ((1 + nus) * q - 2 * nus * ax))).div_const (16 * (1 - nus ^ 2))
  rw [hder.deriv]
  field_simp
  ring

/-- At the neck surface, half the difference between the given hoop and axial stresses equals Ey·al·ax·Rs²/(8(1 + nus)), an expression without q. -/
theorem half_difference_of_surface_hoop_and_axial_stress (Rs ax q Ey al nus : ℝ) (hRs : 0 < Rs) (hax : 0 < ax) (hq : 0 < q) (hEy : 0 < Ey)
    (hal : 0 < al) (hnus : 0 < nus) (hne : 16 * (1 - nus ^ 2) ≠ 0)
    (hne1 : 8 * (1 - nus ^ 2) ≠ 0) :
    ((-Ey) * al * ((1 + nus) * q - 2 * nus * ax) * (Rs ^ 2 - 3 * Rs ^ 2) / (16 * (1 - nus ^ 2)) - Ey * al * (2 * ax - (1 + nus) * q) * (Rs ^ 2 - 2 * Rs ^ 2) / (8 * (1 - nus ^ 2))) / 2 = Ey * al * ax * Rs ^ 2 / (8 * (1 + nus)) := by
  grind

/-- At the neck surface, half the sum of the given hoop and axial stresses equals Ey·al·(q − ax)·Rs²/(8(1 − nus)). -/
theorem half_sum_of_surface_hoop_and_axial_stress (Rs ax q Ey al nus : ℝ) (hRs : 0 < Rs) (hax : 0 < ax) (hq : 0 < q) (hEy : 0 < Ey)
    (hal : 0 < al) (hnus : 0 < nus) (hne : 16 * (1 - nus ^ 2) ≠ 0)
    (hne1 : 8 * (1 - nus ^ 2) ≠ 0) (hne2 : 8 * (1 - nus) ≠ 0) :
    ((-Ey) * al * ((1 + nus) * q - 2 * nus * ax) * (Rs ^ 2 - 3 * Rs ^ 2) / (16 * (1 - nus ^ 2)) + Ey * al * (2 * ax - (1 + nus) * q) * (Rs ^ 2 - 2 * Rs ^ 2) / (8 * (1 - nus ^ 2))) / 2 = Ey * al * (q - ax) * Rs ^ 2 / (8 * (1 - nus)) := by
  grind

end ThermalStressesInACylindricalCrystal
